import Mathlib

/-!
# Hartree–Fock pressure and static response of the electron sheet in a MOSFET channel

A silicon MOSFET channel is modelled as a neutralised electron sheet of zero thickness at zero temperature, with areal density ns, isotropic mass ms and gs equally occupied spin–valley components; hb is ħ. Electrons at distance R repel with energy kap/R, where kap = e²/(4πε₀ε) and ε is the mean of the relative permittivities of silicon and oxide.

The Hartree–Fock pressure of the uniform gas, kinetic plus exchange, is taken as given:
P = π·hb²·ns²/(gs·ms) − 4·kap·ns^(3/2)/(3√(π·gs)) = Asy·ns²/2 − 2·Bsy·ns^(3/2)/3,
where Asy = 2π·hb²/(gs·ms) and Bsy = 2·kap/√(π·gs).

For a weak, slow static modulation δU of the external plus Hartree potential energy, momentum balance gives the response K = −δU/δns = (1/ns)·dP/dns, also taken as given. Write ξ = 1/√ns. All variables in the theorems are positive.
-/

open Real

namespace HartreeFockPressureAndStaticResponse

/-- The derivative of the Hartree–Fock pressure with respect to the density ns, divided by ns, equals the constant kinetic term 2π·hb²/(gs·ms) minus the exchange term 2·kap/(√(π·gs)·√ns). -/
theorem pressure_derivative_over_density_eq_kinetic_sub_exchange (hb ms gs ns kap : ℝ) (hhb : 0 < hb) (hms : 0 < ms) (hgs : 0 < gs) (hns : 0 < ns)
    (hkap : 0 < kap) :
    deriv (fun ns ↦ π * hb ^ 2 * ns ^ 2 / (gs * ms) - 4 * kap * (√ns) ^ 3 / (3 * √(π * gs))) ns / ns = 2 * π * hb ^ 2 / (gs * ms) - 2 * kap / √(π * gs) / √ns := by
  have hder : HasDerivAt (fun ns ↦ π * hb ^ 2 * ns ^ 2 / (gs * ms) - 4 * kap * (√ns) ^ 3 / (3 * √(π * gs))) _ ns :=
    ((((hasDerivAt_id' _).fun_pow 2).const_mul (π * hb ^ 2)).div_const (gs * ms)).fun_sub (((((hasDerivAt_id' _).sqrt (by positivity)).fun_pow 3).const_mul (4 * kap)).div_const (3 * √(π * gs)))
  rw [hder.deriv]
  field_simp
  rw [Real.sq_sqrt (by positivity)]
  ring

/-- The pressure Asy·ns²/2 − 2·Bsy·ns^(3/2)/3 equals ns²/2 times the response line Asy − Bsy·ξ evaluated at 4/(3√ns) in place of ξ = 1/√ns. -/
theorem pressure_eq_half_density_sq_mul_response_at_four_thirds_xi (ns Asy Bsy : ℝ) (hns : 0 < ns) (hAsy : 0 < Asy) (hBsy : 0 < Bsy) :
    Asy * ns ^ 2 / 2 - 2 * Bsy * (√ns) ^ 3 / 3 = ns ^ 2 / 2 * (Asy - Bsy * 4 / (3 * √ns)) := by
  grind

end HartreeFockPressureAndStaticResponse
